import Mathlib

/-!
# Thermal displacement noise of a structurally damped flexure

A flexure is modelled as a spring carrying a mass m, with complex stiffness k(1 + i·p). The stiffness k and the loss tangent p are positive and independent of frequency. At angular frequency w > 0 and thermal energy tau = k_B·T, the classical fluctuation-dissipation theorem, taken as a premise, gives the one-sided displacement noise spectrum per hertz:

S_x = 4·tau·k·p / (w·((k − m·w²)² + k²·p²)).

The resonance is at ω₀ = √(k/m). Near it, up = w/ω₀ is the reduced frequency, written as up = 1 + p·y/2, so that y is the detuning w − ω₀ in units of p·ω₀/2. The symbol pk denotes S_x divided by its value at resonance, 4·tau/(k·ω₀·p); this ratio is p²/(up·((1 − up²)² + p²)). The theorems are algebra and calculus steps for these expressions.
-/

open Real

namespace ThermalDisplacementNoiseOfAStructurally

/-- The displacement spectrum equals 4·tau/(k·w) times the dimensionless factor p/((1 − r)² + p²), where r = m·w²/k. -/
theorem displacement_spectrum_scaling_form (k m w p tau : ℝ) (hk : 0 < k) (hm : 0 < m) (hw : 0 < w) (hp : 0 < p) (htau : 0 < tau)
    (hne : w * ((k - m * w ^ 2) ^ 2 + k ^ 2 * p ^ 2) ≠ 0)
    (hne1 : (1 - m * w ^ 2 / k) ^ 2 + p ^ 2 ≠ 0) :
    4 * tau * k * p / (w * ((k - m * w ^ 2) ^ 2 + k ^ 2 * p ^ 2)) = 4 * tau / (k * w) * (p / ((1 - m * w ^ 2 / k) ^ 2 + p ^ 2)) := by
  field_simp

/-- At the reduced frequency up = 1 + p·y/2 with y > 0, the spectrum divided by its value at resonance is exactly 1/(up·(1 + y²·(1 + p·y/4)²)). -/
theorem normalized_spectrum_in_terms_of_detuning (p y up pk : ℝ) (hp : 0 < p) (hy : 0 < y) (hne : up * ((1 - up ^ 2) ^ 2 + p ^ 2) ≠ 0)
    (eup : up = 1 + p * y / 2) (epk : pk = 1 / (up * (1 + y ^ 2 * (1 + p * y / 4) ^ 2))) :
    p ^ 2 / (up * ((1 - up ^ 2) ^ 2 + p ^ 2)) = pk := by
  subst epk eup
  field_simp
  ring

/-- At fixed scaled detuning y > 0, the normalized spectrum 1/((1 + p·y/2)·(1 + y²·(1 + p·y/4)²)) has the derivative −y·(1 + 2y²)/(2·(1 + y²)²) with respect to the loss tangent p at p = 0. -/
theorem normalized_spectrum_loss_derivative_at_zero_loss (y : ℝ) (hy : 0 < y) (hne : (1 + 0 * y / 2) * (1 + y ^ 2 * (1 + 0 * y / 4) ^ 2) ≠ 0) :
    deriv (fun p ↦ 1 / ((1 + p * y / 2) * (1 + y ^ 2 * (1 + p * y / 4) ^ 2))) 0 = (-y) * (1 + 2 * y ^ 2) / (2 * (1 + y ^ 2) ^ 2) := by
  have hder : HasDerivAt (fun p ↦ 1 / ((1 + p * y / 2) * (1 + y ^ 2 * (1 + p * y / 4) ^ 2))) _ 0 :=
    (hasDerivAt_const _ 1).fun_div (((((hasDerivAt_id' _).mul_const y).div_const 2).const_add 1).fun_mul (((((((hasDerivAt_id' _).mul_const y).div_const 4).const_add 1).fun_pow 2).const_mul (y ^ 2)).const_add 1)) (by positivity)
  rw [hder.deriv]
  field_simp
  ring

end ThermalDisplacementNoiseOfAStructurally
